import Mathlib

/-!
# Defocus phase of a two-beam fringe under dipole illumination: paraxial value and first correction

Lines of pitch Pp are imaged at wavelength L (scalar waves, vacuum, aberration-free lens, dipole illumination). Each source point contributes two diffraction orders. For a point displaced from the symmetric position by su across and sv along the lines, in direction sine, the zeroth and first orders have sines (∓L/(2·Pp) + su, sv) and axial direction cosines c₀, c₁. At defocus zz their fringe has phase φ = (2π·zz/L)(c₁ − c₀); averaging cos φ over a symmetric pole gives the fringe amplitude's defocus factor. Paraxially, each cosine √(1 − ρ²), with ρ the length of the vector of sines, becomes 1 − ρ²/2. Without this approximation, φ = −x·t·(1 + sc), where x = 2π·zz·U/Pp, t = su/U, U is the pole's half-width in sine across the lines, and sc = 2/(c₀ + c₁) − 1 is the relative correction to the paraxial phase.
-/

open Real

namespace DefocusPhaseOfATwoBeam

/-- With both direction cosines replaced by their paraxial forms, the fringe phase (2π·zz/L)(c₁ − c₀) equals −2π·zz·su/Pp, independent of the wavelength L and of the displacement sv along the lines. Here L, Pp, zz, su and sv are positive. -/
theorem paraxial_defocus_phase (L Pp zz su sv : ℝ) (hL : 0 < L) (hPp : 0 < Pp) (hzz : 0 < zz) (hsu : 0 < su)
    (hsv : 0 < sv) :
    2 * π * zz / L * (1 - ((L / (2 * Pp) + su) ^ 2 + sv ^ 2) / 2 - (1 - ((L / (2 * Pp) - su) ^ 2 + sv ^ 2) / 2)) = (-2) * π * zz * su / Pp := by
  field_simp
  ring

/-- For positive x and t, the derivative of cos(x·t·(1 + sc)) with respect to the relative phase correction sc, taken at the paraxial value sc = 0, is −x·t·sin(x·t). -/
theorem deriv_cos_phase_at_paraxial_value (x t : ℝ) (hx : 0 < x) (ht : 0 < t) :
    deriv (fun sc ↦ cos (x * t * (1 + sc))) 0 = (-x) * t * sin (x * t) := by
  have hder : HasDerivAt (fun sc ↦ cos (x * t * (1 + sc))) _ 0 :=
    (((hasDerivAt_id' _).const_add 1).const_mul (x * t)).cos
  rw [hder.deriv]
  ring

end DefocusPhaseOfATwoBeam
